import Mathlib

/-!
# Rail voltage of a latched CMOS path with a series resistor and bypass capacitor

A latched path in a CMOS circuit runs from the supply rail to ground, in parallel with a bypass capacitor. A constant source voltage va feeds the rail through the series resistance ra. The rail voltage is w. On the latched branch, taken as straight in the first theorem, the path carries the current ib + (w − vb)/rb, where vb and ib are the voltage and current of its lowest sustaining point and rb is its slope dV/dI. No other circuit loads the rail.

In the second theorem, tt is the time, tau is the product of series resistance and bypass capacitance, and vinf is the voltage va − ra·ib. The rail voltage is given the example form vinf + aa·exp(−2·tt/tau), where aa is its excess over vinf at time zero.
-/

open Real

namespace RailVoltageOfALatchedCmos

/-- The derivative of the capacitor's charging current with respect to the rail voltage is −(1/ra + 1/rb). -/
theorem deriv_capacitor_current_wrt_rail_voltage (w ra rb va vb ib : ℝ) (hw : 0 < w) (hra : 0 < ra) (hrb : 0 < rb) (hva : 0 < va)
    (hvb : 0 < vb) (hib : 0 < ib) :
    deriv (fun w ↦ (va - w) / ra - ib - (w - vb) / rb) w = -(1 / ra + 1 / rb) := by
  have hder : HasDerivAt (fun w ↦ (va - w) / ra - ib - (w - vb) / rb) _ w :=
    ((((hasDerivAt_id' _).const_sub va).div_const ra).sub_const ib).fun_sub (((hasDerivAt_id' _).sub_const vb).div_const rb)
  rw [hder.deriv]
  ring

/-- For the example rail voltage, the product of exp(tt/tau) and the excess over vinf has a time derivative equal to exp(tt/tau) times a sum. The sum consists of the time derivative of the rail voltage and the excess divided by tau. -/
theorem integrating_factor_identity_for_exponential_rail_voltage (aa tt tau vinf : ℝ) (haa : 0 < aa) (htt : 0 < tt) (htau : 0 < tau) (hvinf : 0 < vinf) :
    deriv (fun tt ↦ aa * exp ((-2) * tt / tau) * exp (tt / tau)) tt = exp (tt / tau) * (deriv (fun tt ↦ vinf + aa * exp ((-2) * tt / tau)) tt + aa * exp ((-2) * tt / tau) / tau) := by
  have hder1 : HasDerivAt (fun tt ↦ aa * exp ((-2) * tt / tau) * exp (tt / tau)) _ tt :=
    ((((hasDerivAt_id' _).const_mul (-2)).div_const tau).exp.const_mul aa).fun_mul ((hasDerivAt_id' _).div_const tau).exp
  have hder2 : HasDerivAt (fun tt ↦ vinf + aa * exp ((-2) * tt / tau)) _ tt :=
    ((((hasDerivAt_id' _).const_mul (-2)).div_const tau).exp.const_mul aa).const_add vinf
  rw [hder1.deriv, hder2.deriv]
  ring

end RailVoltageOfALatchedCmos
